import Mathlib

/-!
# Vapour deposition on a coaxial disc: solid angle and collection exponent

A point source deposits a film on a flat disc that is centred on the source axis and perpendicular to it. The emitted mass per unit solid angle is proportional to cosⁿθ, where θ is the angle from the axis and n is a constant exponent. The atoms travel in straight lines without collisions and stay where they land. h is the distance from the source to the disc plane, and r is the radial distance from the disc centre, so √(h² + r²) is the distance from the source to a point at radius r. The fraction f of the emitted mass that the whole disc collects and the ratio u of edge thickness to centre thickness are related by f = 1 − u^p, with p = (n + 1)/(n + 3).
-/

open Real

namespace VapourDepositionOnACoaxialDisc

/-- The solid angle 2π(1 − h/√(h² + r²)), which the part of the disc within radius r subtends at the source, has the derivative 2πrh/(√(h² + r²))³ with respect to r, for positive h and r. -/
theorem deriv_solid_angle_wrt_radius (h r : ℝ) (hh : 0 < h) (hr : 0 < r) :
    deriv (fun r ↦ 2 * π * (1 - h / √(h ^ 2 + r ^ 2))) r = 2 * π * r * h / (√(h ^ 2 + r ^ 2)) ^ 3 := by
  have hder : HasDerivAt (fun r ↦ 2 * π * (1 - h / √(h ^ 2 + r ^ 2))) _ r :=
    (((hasDerivAt_const _ h).fun_div ((((hasDerivAt_id' _).fun_pow 2).const_add (h ^ 2)).sqrt (by positivity)) (by positivity)).const_sub 1).const_mul (2 * π)
  rw [hder.deriv]
  ring

/-- The exponent p = (n + 1)/(n + 3) in the relation between collected fraction and edge-to-centre thickness ratio has the derivative 2/(n + 3)² with respect to the emission exponent n, for n > 0. -/
theorem deriv_collection_exponent_wrt_emission_exponent (n : ℝ) (hn : 0 < n) :
    deriv (fun n ↦ (n + 1) / (n + 3)) n = 2 / (n + 3) ^ 2 := by
  have hder : HasDerivAt (fun n ↦ (n + 1) / (n + 3)) _ n :=
    ((hasDerivAt_id' _).add_const 1).fun_div ((hasDerivAt_id' _).add_const 3) (by positivity)
  rw [hder.deriv]
  ring

end VapourDepositionOnACoaxialDisc
